import Mathlib

/-!
# Speed, accuracy and power of a weak-inversion differential pair limited by threshold mismatch

A weak-inversion differential pair drives an identical pair. Each transistor has width xW, length xL, transconductance xg, oxide capacitance per area xCox, slope factor xn, mobility xmu and gate capacitance xC = xk·xCox·xW·xL, with xk = 1 − 1/xn. The tail current is xI = 2·xn·xU·xg (xU: thermal voltage), the supply voltage xVdd, the power xI·xVdd.

Speed is the unity-gain frequency xf = xg/(2π·xC). The threshold difference has standard deviation σ = xA/√(xW·xL) (Pelgrom's law, coefficient xA). Accuracy is xa = xV/(3σ), with xV the rms differential input. The figure of merit is speed × accuracy²/power. xCx is extra capacitance per drain, xIx extra supply current bypassing the pair.

At surface potential psi, with body factor gb and channel charge neglected, the gate voltage is modelled as psi + gb·√psi plus a constant, and the gate charge per area as xCox·gb·√psi.
-/

open Real

namespace SpeedAccuracyAndPowerOfA

/-- If the capacitance per area xk·xCox is wrongly used as the load in the speed, the expression for speed × accuracy²/power equals (xg/xI)·xV²·xW·xL/(18π·xk·xVdd·xCox·xA²), which carries the gate area xW·xL as a factor. -/
theorem wrong_load_gives_merit_proportional_to_area (xI xW xL xCox xA xV xVdd xg xk : ℝ) (hxI : 0 < xI) (hxW : 0 < xW) (hxL : 0 < xL)
    (hxCox : 0 < xCox) (hxA : 0 < xA) (hxV : 0 < xV) (hxVdd : 0 < xVdd) (hxg : 0 < xg)
    (hxk : 0 < xk) :
    xg / (2 * π * xk * xCox) * (xV / (3 * xA / √(xW * xL))) ^ 2 / (xI * xVdd) = xg / xI * xV ^ 2 * xW * xL / (18 * π * xk * xVdd * xCox * xA ^ 2) := by
  field_simp
  rw [Real.sq_sqrt (by positivity)]
  ring

/-- The derivative of the gate charge per area divided by the derivative of the gate voltage, both with respect to the surface potential psi, equals xCox·(1 − 1/n), with the slope factor n = 1 + gb/(2√psi). -/
theorem gate_capacitance_per_area_from_slope_factor (xCox psi gb : ℝ) (hxCox : 0 < xCox) (hpsi : 0 < psi) (hgb : 0 < gb)
    (hne : deriv (fun psi ↦ psi + gb * √psi) psi ≠ 0) :
    deriv (fun psi ↦ xCox * gb * √psi) psi / deriv (fun psi ↦ psi + gb * √psi) psi = xCox * (1 - 1 / (1 + gb / (2 * √psi))) := by
  have hder1 : HasDerivAt (fun psi ↦ xCox * gb * √psi) _ psi :=
    ((hasDerivAt_id' _).sqrt (by positivity)).const_mul (xCox * gb)
  have hder2 : HasDerivAt (fun psi ↦ psi + gb * √psi) _ psi :=
    (hasDerivAt_id' _).fun_add (((hasDerivAt_id' _).sqrt (by positivity)).const_mul gb)
  rw [hder1.deriv, hder2.deriv]
  field_simp
  ring

/-- With the whole gate capacitance xk·xCox·xW·xL as the load, speed × accuracy²/power equals (xg/xI)·xV²/(18π·xk·xVdd·xCox·xA²), in which the width and length no longer appear. -/
theorem gate_area_cancels_in_figure_of_merit (xI xW xL xCox xA xV xVdd xg xk : ℝ) (hxI : 0 < xI) (hxW : 0 < xW) (hxL : 0 < xL)
    (hxCox : 0 < xCox) (hxA : 0 < xA) (hxV : 0 < xV) (hxVdd : 0 < xVdd) (hxg : 0 < xg)
    (hxk : 0 < xk) :
    xg / (2 * π * xk * xCox * xW * xL) * (xV / (3 * xA / √(xW * xL))) ^ 2 / (xI * xVdd) = xg / xI * xV ^ 2 / (18 * π * xk * xVdd * xCox * xA ^ 2) := by
  field_simp
  rw [Real.sq_sqrt (by positivity)]
  ring

/-- At the same transconductance and accuracy, an extra load capacitance xCx and an extra supply current xIx multiply the figure of merit by [xC/(xC + xCx)]·[xI/(xI + xIx)]. -/
theorem merit_ratio_with_extra_load_and_bias (xI xVdd xg xC xa xCx xIx : ℝ) (hxI : 0 < xI) (hxVdd : 0 < xVdd) (hxg : 0 < xg)
    (hxC : 0 < xC) (hxa : 0 < xa) (hxCx : 0 < xCx) (hxIx : 0 < xIx) :
    xg / (2 * π * (xC + xCx)) * xa ^ 2 / ((xI + xIx) * xVdd) / (xg / (2 * π * xC) * xa ^ 2 / (xI * xVdd)) = xC / (xC + xCx) * xI / (xI + xIx) := by
  field_simp

/-- The current of one transistor at speed xf, namely xn·xU·2π·xf·xk·xCox·xW·xL, divided by the specific current 2·xn·xmu·xCox·xU²·xW/xL, equals π·xk·xf·xL²/(xmu·xU), which does not contain the width. -/
theorem current_over_specific_current_independent_of_width (xU xW xL xCox xk xf xmu xn : ℝ) (hxU : 0 < xU) (hxW : 0 < xW) (hxL : 0 < xL)
    (hxCox : 0 < xCox) (hxk : 0 < xk) (hxf : 0 < xf) (hxmu : 0 < xmu) (hxn : 0 < xn) :
    xn * xU * 2 * π * xf * xk * xCox * xW * xL / (2 * xn * xmu * xCox * xU ^ 2 * xW / xL) = π * xk * xf * xL ^ 2 / (xmu * xU) := by
  field_simp

end SpeedAccuracyAndPowerOfA
